import Mathlib

/-!
# Water diffusion in silica and the drying of an oxide film

Silica holds water as H₂O molecules (C per volume) and OH groups (S per volume), in local equilibrium S² = Kq·C with constant Kq. W = C + S/2 is the total water. Only the molecules move, with constant diffusivity D, so the effective diffusivity of the total water is D·dC/dW.

An oxide film of thickness L with 4S ≪ Kq dries through its surface, where S = 0. The silicon interface at depth L passes and consumes no water. S is the interface content times a profile G(x/L), where x is the depth and G = 1 at the interface. The square y = G² obeys y″ = −2k√y, with derivatives in x/L and separation constant k. The time is q, the interface content at q = 0 is s, and b = 4kD/(Kq·L²).
-/

open Real

namespace WaterDiffusionInSilicaAndThe

/-- The derivative of the molecular water content C with respect to the total water W is 1 − 1/√(1 + 16W/Kq). This is the ratio of the effective to the molecular diffusivity. -/
theorem deriv_molecular_water_wrt_total_water (Kq W : ℝ) (hKq : 0 < Kq) (hW : 0 < W) :
    deriv (fun W ↦ (Kq / 4 * (√(1 + 16 * W / Kq) - 1)) ^ 2 / Kq) W = 1 - 1 / √(1 + 16 * W / Kq) := by
  have hder : HasDerivAt (fun W ↦ (Kq / 4 * (√(1 + 16 * W / Kq) - 1)) ^ 2 / Kq) _ W :=
    ((((((((hasDerivAt_id' _).const_mul 16).div_const Kq).const_add 1).sqrt (by positivity)).sub_const 1).const_mul (Kq / 4)).fun_pow 2).div_const Kq
  rw [hder.deriv]
  field_simp
  ring

/-- When Kq equals 16W/3, the ratio of the effective to the molecular diffusivity is 1/2. -/
theorem diffusivity_ratio_eq_half_at_crossover (W : ℝ) (hW : 0 < W) :
    1 - 1 / √(1 + 16 * W / (16 * W / 3)) = 1 / 2 := by
  field_simp
  ring

/-- Half the squared slope of y, written as (4k/3)(1 − y^(3/2)), has the derivative −2k√y with respect to y. -/
theorem deriv_half_squared_slope_of_squared_profile (y k : ℝ) (hy : 0 < y) (hk : 0 < k) :
    deriv (fun y ↦ 4 * k / 3 * (1 - (√y) ^ 3)) y = (-2) * k * √y := by
  have hder : HasDerivAt (fun y ↦ 4 * k / 3 * (1 - (√y) ^ 3)) _ y :=
    ((((hasDerivAt_id' _).sqrt (by positivity)).fun_pow 3).const_sub 1).const_mul (4 * k / 3)
  rw [hder.deriv]
  field_simp
  ring

/-- The interface content 1/(1/s + b·q) has a time derivative equal to −b times its own square. -/
theorem interface_content_decays_as_its_square (b s q : ℝ) (hb : 0 < b) (hs : 0 < s) (hq : 0 < q) :
    deriv (fun q ↦ 1 / (1 / s + b * q)) q = (-b) * (1 / (1 / s + b * q)) ^ 2 := by
  have hder : HasDerivAt (fun q ↦ 1 / (1 / s + b * q)) _ q :=
    (hasDerivAt_const _ 1).fun_div (((hasDerivAt_id' _).const_mul b).const_add (1 / s)) (by positivity)
  rw [hder.deriv]
  field_simp
  ring

end WaterDiffusionInSilicaAndThe
